import Mathlib

/-!
# Free energy and polarisation of a clamped ferroelectric film

A ferroelectric film with polarisation P along its normal is clamped in-plane by a thick substrate; its top surface is free. Strains are measured from the nonpolar phase. At zero stress the free energy per volume is a·P² + b·P⁴ (b is also written bb), and the in-plane strain is q·P², with q the electrostriction coefficient Q₃₁. The compliances s₁₁ and s₁₂ are x11 and x12, both taken positive; Sb is s₁₁ + s₁₂. The substrate imposes the in-plane strain ef, giving the equal biaxial stress sg. Gsub is the free energy G(P, stress) at this stress.

Pr is the stress-free film's spontaneous polarisation, so a = −2·bb·Pr², and d = ef − q·Pr². At fixed strain the potential to minimise is, up to a constant, A·P² + B·P⁴ with A = a − 2·q·ef/Sb and B = bb + q²/Sb; its nonzero minima have P² = −A/(2·B).
-/

open Real

namespace FreeEnergyAndPolarisationOfA

/-- With the clamped film's stress inserted, the free energy G has the quadratic coefficient a, the quartic coefficient b + q²/(x11 + x12) and the constant term −ef²/(x11 + x12). -/
theorem stress_potential_at_clamped_stress (P x11 x12 a b q ef sg Gsub : ℝ) (hP : 0 < P) (hx11 : 0 < x11) (hx12 : 0 < x12)
    (esg : sg = (ef - q * P ^ 2) / (x11 + x12))
    (eGsub : Gsub = a * P ^ 2 + b * P ^ 4 - x11 * (sg ^ 2 + sg ^ 2) / 2 - x12 * sg * sg - q * (sg + sg) * P ^ 2) :
    Gsub = a * P ^ 2 + (b + q ^ 2 / (x11 + x12)) * P ^ 4 - ef ^ 2 / (x11 + x12) := by
  subst eGsub esg
  field_simp
  ring

/-- The expression −A/(2·B) for the squared polarisation of the clamped film equals the squared spontaneous polarisation Pr² plus q·d/(Sb·bb + q²). -/
theorem clamped_polarisation_sq_eq_spontaneous_sq_add_shift (bb Sb Pr q d : ℝ) (hbb : 0 < bb) (hSb : 0 < Sb) (hPr : 0 < Pr)
    (hne : 2 * (bb + q ^ 2 / Sb) ≠ 0) (hne1 : Sb * bb + q ^ 2 ≠ 0) :
    (2 * bb * Pr ^ 2 + 2 * q * (q * Pr ^ 2 + d) / Sb) / (2 * (bb + q ^ 2 / Sb)) = Pr ^ 2 + q * d / (Sb * bb + q ^ 2) := by
  field_simp
  ring

end FreeEnergyAndPolarisationOfA
